import Mathlib

/-!
# Spacing modulations and front relaxation in a lamellar eutectic

A lamellar eutectic is pulled at speed Vs through a fixed temperature gradient Gs. A lamellar pair of width λ growing at instantaneous speed v is assumed to have undercooling K1s·v·λ + K2s/λ. Triple junctions follow the front normal and also slide towards the wider neighbouring pair, at Bs·Vs/ls times the width difference. Here ls is the uniform spacing, lms the spacing of minimum undercooling, and slopes the derivative of undercooling with respect to spacing, at ls and fixed Vs. A small spacing modulation of wavenumber q varies as exp(ss·t), with qs = (2/ls)·|sin(q·ls/2)|. For a uniform array, zt is the front height at time ts, measured from the eutectic isotherm towards the liquid, dTs the steady undercooling, and es the height's excess over its steady value at time zero.
-/

open Real

namespace SpacingModulationsAndFrontRelaxationIn

/-- Multiplying the expression ss + Vs·ls·qs²·(slopes/(Gs + K1s·ls·ss) + Bs), whose zeros are the growth rates of a spacing modulation, by Gs + K1s·ls·ss gives the stated quadratic polynomial in ss. -/
theorem dispersion_relation_cleared_to_quadratic (K1s K2s Vs Gs Bs ls qs ss lms slopes : ℝ) (hK1s : 0 < K1s) (hK2s : 0 < K2s)
    (hVs : 0 < Vs) (hGs : 0 < Gs) (hBs : 0 < Bs) (hls : 0 < ls) (hqs : 0 < qs) (hss : 0 < ss)
    (elms : lms = √(K2s / (K1s * Vs))) (eslopes : slopes = K1s * Vs * (1 - lms ^ 2 / ls ^ 2)) :
    (ss + Vs * ls * qs ^ 2 * (slopes / (Gs + K1s * ls * ss) + Bs)) * (Gs + K1s * ls * ss) = K1s * ls * ss ^ 2 + (Gs + K1s * Bs * Vs * ls ^ 2 * qs ^ 2) * ss + Vs * ls * qs ^ 2 * (slopes + Bs * Gs) := by
  subst eslopes elms
  field_simp
  ring

/-- A front height that approaches its steady value exponentially with time constant K1s·ls/Gs satisfies the undercooling law at the instantaneous growth speed, which is Vs plus the time derivative of the height. -/
theorem exponential_front_relaxation_satisfies_growth_law (K1s K2s Vs Gs ls es ts dTs zt : ℝ) (hK1s : 0 < K1s) (hK2s : 0 < K2s) (hVs : 0 < Vs)
    (hGs : 0 < Gs) (hls : 0 < ls) (hes : 0 < es) (hts : 0 < ts)
    (edTs : dTs = K1s * Vs * ls + K2s / ls)
    (ezt : zt = (-dTs) / Gs + es * exp ((-Gs) * ts / (K1s * ls))) :
    (-Gs) * zt = K1s * (Vs + deriv (fun ts ↦ (-(K1s * Vs * ls + K2s / ls)) / Gs + es * exp ((-Gs) * ts / (K1s * ls))) ts) * ls + K2s / ls := by
  subst ezt edTs
  have hder : HasDerivAt (fun ts ↦ (-(K1s * Vs * ls + K2s / ls)) / Gs + es * exp ((-Gs) * ts / (K1s * ls))) _ ts :=
    ((((hasDerivAt_id' _).const_mul (-Gs)).div_const (K1s * ls)).exp.const_mul es).const_add ((-(K1s * Vs * ls + K2s / ls)) / Gs)
  rw [hder.deriv]
  field_simp
  ring

end SpacingModulationsAndFrontRelaxationIn
